import Mathlib

/-!
# Band and electrostatic identities for Hartree screening in Bernal bilayer graphene

Bernal bilayer graphene lies between two gates. Electrons have potential energy −u on layer 1 and +u on layer 2, with U = 2u. The interlayer hopping is g, and x = (v|p|)² for in-plane velocity v and momentum p. The bands are the zeros in energy z of the four-band determinant, taken as given: Pz = det(z−H) = z⁴−(g²+2u²+2x)z²+(x−u²)²+g²u².

The layers are uniform charge sheets a distance cc apart, with excess electron densities na1 and na2 and permittivity ep = ε₀εᵣ between them; ee is the elementary charge. Db is the normal displacement field below the bilayer. By Gauss's law, this field is Db−ee·na1 between the layers and Db−ee·(na1+na2) above them. Dbar is the mean of the fields below and above. All variables except Pz and Dbar are assumed positive.
-/

open Real

namespace BandAndElectrostaticIdentitiesForHartree

/-- As a quadratic in x, the band determinant at energy z equals (x − z² − u²)² minus the quantity 4z²u² + g²(z² − u²). -/
theorem band_determinant_completed_square (g u z x Pz : ℝ) (hg : 0 < g) (hu : 0 < u) (hz : 0 < z) (hx : 0 < x)
    (ePz : Pz = z ^ 4 - (g ^ 2 + 2 * u ^ 2 + 2 * x) * z ^ 2 + (x - u ^ 2) ^ 2 + g ^ 2 * u ^ 2) :
    Pz = (x - z ^ 2 - u ^ 2) ^ 2 - (4 * z ^ 2 * u ^ 2 + g ^ 2 * (z ^ 2 - u ^ 2)) := by
  subst ePz
  ring

/-- The displacement field between the layers equals the mean field Dbar plus half the elementary charge times the density imbalance na2 − na1. -/
theorem interlayer_field_eq_mean_field_plus_imbalance_term (Db na1 na2 ee Dbar : ℝ) (hDb : 0 < Db) (hna1 : 0 < na1) (hna2 : 0 < na2) (hee : 0 < ee)
    (eDbar : Dbar = (Db + (Db - ee * (na1 + na2))) / 2) :
    Db - ee * na1 = Dbar + ee * (na2 - na1) / 2 := by
  subst eDbar
  ring

/-- The derivative of ln(x + √(x² + g²u²)) with respect to x is 1/√(x² + g²u²), the integrand of the layer polarisation response in the low-energy two-band approximation. -/
theorem antiderivative_of_low_energy_polarisation_integrand (g u x : ℝ) (hg : 0 < g) (hu : 0 < u) (hx : 0 < x) :
    deriv (fun x ↦ log (x + √(x ^ 2 + g ^ 2 * u ^ 2))) x = 1 / √(x ^ 2 + g ^ 2 * u ^ 2) := by
  have hder : HasDerivAt (fun x ↦ log (x + √(x ^ 2 + g ^ 2 * u ^ 2))) _ x :=
    ((hasDerivAt_id' _).fun_add ((((hasDerivAt_id' _).fun_pow 2).add_const (g ^ 2 * u ^ 2)).sqrt (by positivity))).log (by positivity)
  rw [hder.deriv]
  field_simp
  ring

/-- With Δn = na2 − na1, the field energy per area between the layers is the sum of cc·Dbar²/(2·ep), the linear term U_ext·Δn/2 and the quadratic term cc·ee²·Δn²/(8·ep). Here U_ext = ee·cc·Dbar/ep is the unscreened layer asymmetry. -/
theorem interlayer_field_energy_expanded_in_imbalance (Db na1 na2 ee cc ep Dbar : ℝ) (hDb : 0 < Db) (hna1 : 0 < na1) (hna2 : 0 < na2)
    (hee : 0 < ee) (hcc : 0 < cc) (hep : 0 < ep)
    (eDbar : Dbar = (Db + (Db - ee * (na1 + na2))) / 2) :
    cc * (Db - ee * na1) ^ 2 / (2 * ep) = cc * Dbar ^ 2 / (2 * ep) + ee * cc * Dbar / ep * (na2 - na1) / 2 + cc * ee ^ 2 / (2 * ep) * (na2 - na1) ^ 2 / 4 := by
  subst eDbar
  ring

/-- At zero momentum, x = 0, the band determinant factors as (z² − u²)(z² − u² − g²). -/
theorem band_determinant_factors_at_zero_momentum (g u z : ℝ) (hg : 0 < g) (hu : 0 < u) (hz : 0 < z) :
    z ^ 4 - (g ^ 2 + 2 * u ^ 2 + 2 * 0) * z ^ 2 + (0 - u ^ 2) ^ 2 + g ^ 2 * u ^ 2 = (z ^ 2 - u ^ 2) * (z ^ 2 - u ^ 2 - g ^ 2) := by
  ring

/-- At the energy z = u, the band determinant equals x(x − 4u²), that is, x(x − U²). -/
theorem band_determinant_at_lower_zero_momentum_energy (g u x : ℝ) (hg : 0 < g) (hu : 0 < u) (hx : 0 < x) :
    u ^ 4 - (g ^ 2 + 2 * u ^ 2 + 2 * x) * u ^ 2 + (x - u ^ 2) ^ 2 + g ^ 2 * u ^ 2 = x * (x - 4 * u ^ 2) := by
  ring

/-- At the energy z = √(u² + g²), the band determinant equals x(x − 2g² − 4u²), that is, x(x − 2g² − U²). -/
theorem band_determinant_at_upper_zero_momentum_energy (g u x : ℝ) (hg : 0 < g) (hu : 0 < u) (hx : 0 < x) :
    (√(u ^ 2 + g ^ 2)) ^ 4 - (g ^ 2 + 2 * u ^ 2 + 2 * x) * (√(u ^ 2 + g ^ 2)) ^ 2 + (x - u ^ 2) ^ 2 + g ^ 2 * u ^ 2 = x * (x - 2 * g ^ 2 - 4 * u ^ 2) := by
  field_simp
  rw [Real.sq_sqrt (by positivity)]
  ring

end BandAndElectrostaticIdentitiesForHartree
